import Mathlib

/-!
# Hall parameter and electron transport across the magnetic field of a magnetron

In a planar magnetron, electrons drift around the racetrack and also cross the magnetic field. They are treated as a steady, axisymmetric fluid with uniform temperature, negligible inertia and isotropic friction against a background at rest. The magnetic field has no azimuthal component.

The electron charge is −q, with q > 0; ms is the electron mass, ns the electron density, ts the effective momentum-transfer time and Bs the magnetic field strength. Both bs and b denote the Hall parameter, the cyclotron frequency q·Bs/ms times ts. The conductivity without magnetic field is ns·q²·ts/ms.

In this model the cross-field diffusion coefficient divided by the Bohm coefficient is 16/(b + 1/b). That relation is not proved here; the second theorem concerns its denominator.
-/

open Real

namespace HallParameterAndElectronTransportAcross

/-- For positive q, ms, ns, ts and Bs, with Hall parameter bs = q·Bs·ts/ms, the conductivity without magnetic field, ns·q²·ts/ms, equals q·ns·bs/Bs. -/
theorem conductivity_in_terms_of_hall_parameter (q ms ns ts Bs bs : ℝ) (hq : 0 < q) (hms : 0 < ms) (hns : 0 < ns) (hts : 0 < ts)
    (hBs : 0 < Bs) (ebs : bs = q * Bs * ts / ms) :
    ns * q ^ 2 * ts / ms = q * ns * bs / Bs := by
  subst ebs
  field_simp

/-- For a positive Hall parameter b, the sum b + 1/b minus 2 equals (b − 1)²/b. -/
theorem hall_parameter_plus_reciprocal_minus_two_eq_square_div (b : ℝ) (hb : 0 < b) :
    b + 1 / b - 2 = (b - 1) ^ 2 / b := by
  field_simp
  ring

end HallParameterAndElectronTransportAcross
